import Mathlib

/-!
# Radiated flux and oxide growth on a lamp-heated silicon wafer

A lamp-heated silicon wafer carries alternating oxide-covered and bare stripes, which absorb different powers and so cause a small temperature ripple. The wafer is in a steady state, its temperature is uniform through its thickness, and it loses heat only by radiation from its two faces. Ts is the absolute temperature, es the total hemispherical emissivity of each face (independent of temperature), and ss the Stefan–Boltzmann constant. The flux emitted by both faces, per unit area of one face, is 2·es·ss·Ts⁴.

New oxide grows on the bare stripes in the linear regime, so its thickness after a fixed time is proportional to the Arrhenius factor exp(−Es/(ks·Ts)). Here Es is the activation energy and ks is the Boltzmann constant. All five quantities are positive.
-/

open Real

namespace RadiatedFluxAndOxideGrowthOn

/-- At fixed temperature, the derivative of the flux 2·es·ss·Ts⁴ emitted by the two faces with respect to the emissivity es is 2·ss·Ts⁴. -/
theorem emitted_flux_deriv_emissivity (es ss Ts : ℝ) (hes : 0 < es) (hss : 0 < ss) (hTs : 0 < Ts) :
    deriv (fun es ↦ 2 * es * ss * Ts ^ 4) es = 2 * ss * Ts ^ 4 := by
  have hder : HasDerivAt (fun es ↦ 2 * es * ss * Ts ^ 4) _ es :=
    (((hasDerivAt_id' _).const_mul 2).mul_const ss).mul_const (Ts ^ 4)
  rw [hder.deriv]
  ring

/-- At fixed emissivity, the derivative of the flux 2·es·ss·Ts⁴ emitted by the two faces with respect to the temperature Ts is 8·es·ss·Ts³. -/
theorem emitted_flux_deriv_temperature (es ss Ts : ℝ) (hes : 0 < es) (hss : 0 < ss) (hTs : 0 < Ts) :
    deriv (fun Ts ↦ 2 * es * ss * Ts ^ 4) Ts = 8 * es * ss * Ts ^ 3 := by
  have hder : HasDerivAt (fun Ts ↦ 2 * es * ss * Ts ^ 4) _ Ts :=
    ((hasDerivAt_id' _).fun_pow 4).const_mul (2 * es * ss)
  rw [hder.deriv]
  ring

/-- The derivative of the Arrhenius factor exp(−Es/(ks·Ts)) with respect to the temperature Ts, divided by the factor itself, is Es/(ks·Ts²). -/
theorem arrhenius_factor_log_deriv_temperature (Ts Es ks : ℝ) (hTs : 0 < Ts) (hEs : 0 < Es) (hks : 0 < ks) :
    deriv (fun Ts ↦ exp ((-Es) / (ks * Ts))) Ts / exp ((-Es) / (ks * Ts)) = Es / (ks * Ts ^ 2) := by
  have hder : HasDerivAt (fun Ts ↦ exp ((-Es) / (ks * Ts))) _ Ts :=
    ((hasDerivAt_const _ (-Es)).fun_div ((hasDerivAt_id' _).const_mul ks) (by positivity)).exp
  rw [hder.deriv]
  field_simp
  ring

end RadiatedFluxAndOxideGrowthOn
